import Mathlib

/-!
# First-order compositional pulling in a coherent InGaN film

An InₓGa₁₋ₓN film grows along the c axis from a fixed vapour at temperature T. A relaxed film takes the In fraction p, while the fraction s matches the rigid substrate. The unstrained alloy is a regular solution with free energy g₀(x) and interaction energy W per cation; g2 = g₀″(p) = kBT/(p(1−p)) − 2W is the second derivative with respect to x at p. A coherent film stores elastic energy ½·k2·(x−s)² per cation, with k2 = 2Mvh². Here M is the biaxial modulus, v the volume per cation, and h the logarithmic derivative of the unstrained in-plane lattice parameter with respect to x, all constant. Equilibrium with the same vapour requires g₀′(x) − g₀′(p) + k2·(x−s) = 0, which is linearised in the shift δx = x−p. The quantities k2, g2, p and s are taken positive.
-/

open Real

namespace FirstOrderCompositionalPullingInA

/-- The shift in In fraction δx = −k2·(p − s)/(g2 + k2) satisfies the linearised equilibrium condition of the coherent film, g2·δx + k2·(p + δx − s) = 0. -/
theorem first_order_shift_solves_linearised_equilibrium (k2 g2 p s : ℝ) (hk2 : 0 < k2) (hg2 : 0 < g2) (hp : 0 < p) (hs : 0 < s) :
    g2 * ((-k2) * (p - s) / (g2 + k2)) + k2 * (p - k2 * (p - s) / (g2 + k2) - s) = 0 := by
  field_simp
  ring

/-- The first-order coherent In fraction, p − k2·(p − s)/(g2 + k2), departs from the matched fraction s by g2/(g2 + k2) times the relaxed film's departure p − s. -/
theorem first_order_content_keeps_fraction_of_departure_from_match (k2 g2 p s : ℝ) (hk2 : 0 < k2) (hg2 : 0 < g2) (hp : 0 < p) (hs : 0 < s) :
    p - k2 * (p - s) / (g2 + k2) - s = (p - s) * g2 / (g2 + k2) := by
  field_simp
  ring

end FirstOrderCompositionalPullingInA
